import Mathlib

/-!
# Electrostatic force and pull-in of an accelerometer between two electrodes

A grounded proof mass m on a linear spring k sits midway between two fixed electrodes, both held at the same bias U. The plates are rigid and parallel, fringing fields are neglected, and the acceleration is raised quasi-statically until equilibrium is lost (pull-in).

ep is the permittivity, ar the overlap area on each side, d the rest gap on each side, and x the displacement of the mass from the middle. In the scaled description, u = x/d is the displacement at pull-in, vpi is the squared bias U² divided by k·d³/(2·ep·ar) for which pull-in occurs at u, and Gpi is the pull-in acceleration divided by k·d/m.
-/

open Real

namespace ElectrostaticForceAndPullInOf

/-- The derivative of the electrostatic co-energy of the two gaps with respect to the displacement x, at fixed bias U, is 2·ep·ar·U²·d·x/(d² − x²)². -/
theorem deriv_coenergy_eq_electrostatic_force (x d ep ar U : ℝ) (hx : 0 < x) (hd : 0 < d) (hep : 0 < ep) (har : 0 < ar) (hU : 0 < U)
    (hne : d - x ≠ 0) (hne1 : (d ^ 2 - x ^ 2) ^ 2 ≠ 0) :
    deriv (fun x ↦ U ^ 2 / 2 * (ep * ar / (d - x) + ep * ar / (d + x))) x = 2 * ep * ar * U ^ 2 * d * x / (d ^ 2 - x ^ 2) ^ 2 := by
  have hder : HasDerivAt (fun x ↦ U ^ 2 / 2 * (ep * ar / (d - x) + ep * ar / (d + x))) _ x :=
    (((hasDerivAt_const _ (ep * ar)).fun_div ((hasDerivAt_id' _).const_sub d) hne).fun_add ((hasDerivAt_const _ (ep * ar)).fun_div ((hasDerivAt_id' _).const_add d) (by positivity))).const_mul (U ^ 2 / 2)
  rw [hder.deriv]
  grind

/-- With the scaled squared bias vpi = (1 − u²)³/(1 + 3u²), the spring force minus the electrostatic force at displacement u, in units of k·d, equals the scaled pull-in acceleration Gpi = 4u³/(1 + 3u²). -/
theorem force_balance_at_pull_in_bias_eq_pull_in_acceleration (u Gpi vpi : ℝ) (hu : 0 < u) (hne : (1 - u ^ 2) ^ 2 ≠ 0)
    (eGpi : Gpi = 4 * u ^ 3 / (1 + 3 * u ^ 2))
    (evpi : vpi = (1 - u ^ 2) ^ 3 / (1 + 3 * u ^ 2)) :
    u - vpi * u / (1 - u ^ 2) ^ 2 = Gpi := by
  subst evpi eGpi
  field_simp
  ring

end ElectrostaticForceAndPullInOf
